import Mathlib

/-!
# Interface pinning: the biased free energy and the error of the melting temperature

A crystal slab and its melt, both with bulk interiors, share a cell of nn formula units; the interfaces add a constant free energy. The order parameter qq is, up to fluctuations, linear in the crystal fraction; dd is its solid-minus-liquid difference, and mm is the solid-minus-liquid chemical potential per formula unit. With a harmonic bias of stiffness kk centred at aa, the free energy is, up to a constant, nn·mm·qq/dd + (kk/2)(qq − aa)².

The chemical potential difference at fixed pressure is fitted by the line k0 + k1(T − T̄), where T̄ is the runs' weighted mean temperature, k0 the value there, and k1 = −Δs, with Δs the solid-minus-liquid entropy per formula unit. The melting temperature Tₘ satisfies Tₘ − T̄ = −k0/k1. The variances of k0 and k1 are v00 and v11; their covariance is v01.
-/

open Real

namespace InterfacePinningTheBiasedFreeEnergy

/-- For positive kk, nn and dd, the biased free energy has the same derivative with respect to the order parameter qq as the parabola (kk/2)(qq − aa + nn·mm/(kk·dd))². -/
theorem biased_free_energy_deriv_eq_completed_square_deriv (qq aa mm kk nn dd : ℝ) (hkk : 0 < kk) (hnn : 0 < nn) (hdd : 0 < dd) :
    deriv (fun qq ↦ nn * mm * qq / dd + kk / 2 * (qq - aa) ^ 2) qq = deriv (fun qq ↦ kk / 2 * (qq - aa + nn * mm / (kk * dd)) ^ 2) qq := by
  have hder1 : HasDerivAt (fun qq ↦ nn * mm * qq / dd + kk / 2 * (qq - aa) ^ 2) _ qq :=
    (((hasDerivAt_id' _).const_mul (nn * mm)).div_const dd).fun_add ((((hasDerivAt_id' _).sub_const aa).fun_pow 2).const_mul (kk / 2))
  have hder2 : HasDerivAt (fun qq ↦ kk / 2 * (qq - aa + nn * mm / (kk * dd)) ^ 2) _ qq :=
    ((((hasDerivAt_id' _).sub_const aa).add_const (nn * mm / (kk * dd))).fun_pow 2).const_mul (kk / 2)
  rw [hder1.deriv, hder2.deriv]
  grind

/-- For positive k0 and k1, the first-order error propagation expression for the offset Tₘ − T̄ = −k0/k1, formed from its partial derivatives with respect to k0 and k1, equals (v00 + 2(−k0/k1)·v01 + (−k0/k1)²·v11)/k1². -/
theorem first_order_variance_of_melting_temperature_offset (k0 k1 v00 v01 v11 : ℝ) (hk0 : 0 < k0) (hk1 : 0 < k1) :
    (deriv (fun k0 ↦ (-k0) / k1) k0) ^ 2 * v00 + 2 * deriv (fun k0 ↦ (-k0) / k1) k0 * deriv (fun k1 ↦ (-k0) / k1) k1 * v01 + (deriv (fun k1 ↦ (-k0) / k1) k1) ^ 2 * v11 = (v00 + 2 * ((-k0) / k1) * v01 + ((-k0) / k1) ^ 2 * v11) / k1 ^ 2 := by
  have hder1 : HasDerivAt (fun k0 ↦ (-k0) / k1) _ k0 :=
    (hasDerivAt_id' _).fun_neg.div_const k1
  have hder2 : HasDerivAt (fun k1 ↦ (-k0) / k1) _ k1 :=
    (hasDerivAt_const _ (-k0)).fun_div (hasDerivAt_id' _) (by positivity)
  rw [hder1.deriv, hder2.deriv]
  ring

end InterfacePinningTheBiasedFreeEnergy
